import Mathlib

/-!
# Valence band offset of a Si/HfO₂ stack from core-level binding energies

Photoemission gives core-level and valence-edge binding energies, counted positive downward, for bulk Si, bulk HfO₂ and a stack of HfO₂ on Si. In the bulk samples, c1 and v1 are the core-level (2p) and valence-edge binding energies of Si, and c2 and v2 those of HfO₂ (core level 4f). The premise is that, in the stack, both binding energies of a layer are lower than in bulk by the same amount, r1 for Si and r2 for HfO₂. The valence band offset is the valence-edge binding energy of HfO₂ minus that of Si, both in the stack. The constants a, b and q are added to all binding energies read on bulk Si, bulk HfO₂ and the stack, respectively.

For a spin-orbit doublet, l is the orbital quantum number, eline the binding energy of the j = l + 1/2 line, and delta the amount by which the j = l − 1/2 line is deeper. Intensities are proportional to 2j + 1.
-/

open Real

namespace ValenceBandOffsetOfASi

/-- The valence band offset in the stack equals the core-to-valence separation of bulk Si, minus that of bulk HfO₂, minus the Si 2p to Hf 4f distance in the stack. -/
theorem valence_offset_eq_bulk_separations_sub_stack_core_distance (c1 v1 c2 v2 r1 r2 : ℝ) :
    v2 - r2 - (v1 - r1) = c1 - v1 - (c2 - v2) - (c1 - r1 - (c2 - r2)) := by
  ring

/-- When the binding energies of each sample are all shifted by a constant of that sample, the combination of core-to-valence separations and stack core-level distance still gives the valence band offset. -/
theorem valence_offset_formula_unaffected_by_energy_zeros (c1 v1 c2 v2 r1 r2 a b q : ℝ) :
    c1 + a - (v1 + a) - (c2 + b - (v2 + b)) - (c1 - r1 + q - (c2 - r2 + q)) = v2 - r2 - (v1 - r1) := by
  ring

/-- The intensity-weighted centroid of a spin-orbit doublet has a binding energy larger than that of the j = l + 1/2 line by the fraction l/(2l + 1) of the splitting. -/
theorem doublet_centroid_eq_line_add_splitting_fraction (l delta eline : ℝ) (hl : 0 < l) (hdelta : 0 < delta) (heline : 0 < eline) :
    ((2 * l + 2) * eline + 2 * l * (eline + delta)) / (4 * l + 2) = eline + l * delta / (2 * l + 1) := by
  field_simp
  ring

end ValenceBandOffsetOfASi
